import Mathlib

/-!
# Spatial hole burning: gain and steady state of a standing-wave laser mode

A resonant standing-wave mode saturates immobile, homogeneously broadened atoms that fill a laser cavity uniformly. In units of the saturation intensity, each of its two running waves has intensity s, so the mean intensity is 2s. The relative gain (gain over small-signal gain) is taken as Ginf = (1−1/q)/(2s), with q = √(1+4s). Greg denotes 2/(q(q+1)), and rho denotes (q−1)/(q+1). A uniform field of the same mean intensity 2s has relative gain 1/(1+2s).

The pump ratio rr is the small-signal gain over the threshold gain. Steady lasing, for rr > 1, requires the relative gain to equal 1/rr; the mean inversion over the threshold inversion is then rr−2s. For the standing wave, qform = (√(1+8·rr)−1)/2 and sform = (4·rr−1−√(1+8·rr))/8 are the closed forms for the steady values of q and s.
-/

open Real

namespace SpatialHoleBurningGainAndSteady

/-- At s = (rr−1)/2, that is at mean intensity 2s = rr−1, the relative gain 1/(1+2s) of the uniform field equals 1/rr. -/
theorem uniform_field_gain_meets_steady_condition (rr : ℝ) (hrr : 0 < rr) (hne : 1 + 2 * ((rr - 1) / 2) ≠ 0) :
    1 / (1 + 2 * ((rr - 1) / 2)) = 1 / rr := by
  ring

/-- For s > 0, the relative gain Ginf of the standing wave equals 2/(q(q+1)). -/
theorem standing_wave_gain_in_terms_of_q (s q Ginf Greg : ℝ) (hs : 0 < s) (eq : q = √(1 + 4 * s))
    (eGinf : Ginf = (1 - 1 / q) / (2 * s)) (eGreg : Greg = 2 / (q * (q + 1))) :
    Ginf = Greg := by
  subst eGreg eGinf eq
  grind

/-- For s > 0, the relative gain Ginf of the standing wave equals (1−rho)/q. -/
theorem standing_wave_gain_in_terms_of_rho_and_q (s q Ginf rho : ℝ) (hs : 0 < s) (eq : q = √(1 + 4 * s))
    (eGinf : Ginf = (1 - 1 / q) / (2 * s)) (erho : rho = (q - 1) / (q + 1)) :
    Ginf = (1 - rho) / q := by
  subst erho eGinf eq
  grind

/-- For rr > 0, qform satisfies q(q+1) = 2·rr, the steady-state condition of the standing wave written in terms of q. -/
theorem qform_solves_steady_state_equation (rr qform : ℝ) (hrr : 0 < rr) (eqform : qform = (√(1 + 8 * rr) - 1) / 2) :
    qform * (qform + 1) = 2 * rr := by
  subst eqform
  grind

/-- Inserting q = qform into s = (q²−1)/4 gives sform, the closed form for the steady intensity of each running wave in units of the saturation intensity. -/
theorem steady_intensity_per_running_wave_from_qform (rr qform sform : ℝ) (hrr : 0 < rr) (eqform : qform = (√(1 + 8 * rr) - 1) / 2)
    (esform : sform = (4 * rr - 1 - √(1 + 8 * rr)) / 8) :
    (qform ^ 2 - 1) / 4 = sform := by
  subst esform eqform
  grind

/-- The steady value s = (rr−1)/2 for the uniform field, which is half its mean intensity in units of the saturation intensity, equals (qform−1)(qform+2)/4. Here qform belongs to the standing wave at the same pump ratio. -/
theorem uniform_field_half_mean_intensity_in_terms_of_qform (rr qform : ℝ) (hrr : 0 < rr) (eqform : qform = (√(1 + 8 * rr) - 1) / 2) :
    (qform - 1) * (qform + 2) / 4 = (rr - 1) / 2 := by
  subst eqform
  grind

/-- At the same pump ratio, the steady values of s (half the mean intensity), sform for the standing wave and (rr−1)/2 for the uniform field, satisfy sform·(qform+2) = ((rr−1)/2)·(qform+1). -/
theorem relation_between_standing_wave_and_uniform_field_steady_s (rr qform sform : ℝ) (hrr : 0 < rr) (eqform : qform = (√(1 + 8 * rr) - 1) / 2)
    (esform : sform = (4 * rr - 1 - √(1 + 8 * rr)) / 8) :
    sform * (qform + 2) = (rr - 1) / 2 * (qform + 1) := by
  subst esform eqform
  grind

/-- The expression rr−2·sform for the steady mean inversion over the threshold inversion in the standing wave equals (qform+1)/2. -/
theorem mean_inversion_over_threshold_in_terms_of_qform (rr qform sform : ℝ) (hrr : 0 < rr) (eqform : qform = (√(1 + 8 * rr) - 1) / 2)
    (esform : sform = (4 * rr - 1 - √(1 + 8 * rr)) / 8) :
    rr - 2 * sform = (qform + 1) / 2 := by
  subst esform eqform
  ring

end SpatialHoleBurningGainAndSteady
